import Mathlib

/-!
# Bayer mosaic: consequences of wrongly placing the red–blue signal on the corner carrier

In a Bayer mosaic with column index m and row index n, pixels are red where both indices are even, blue where both are odd, and green elsewhere. Rr, Gg and Bb are the signals, assumed positive, that a red, green or blue pixel would deliver at a site. The luma is (Rr + 2Gg + Bb)/4. The raw image is (1 − P)Gg + P(Rr + Bb)/2 + D(Rr − Bb)/2, with P the sum and D the difference (red minus blue) of the red and blue masks. The real variable x stands for the corner carrier (−1)ᵐ⁺ⁿ, which is +1 on red and blue sites and −1 on green sites, so P = (1 + x)/2. The theorems follow the false identification D = x; the true difference is ((−1)ᵐ + (−1)ⁿ)/2. A correct raw image reads Rr, Gg and Bb on red, green and blue sites respectively.
-/

open Real

namespace BayerMosaicConsequencesOfWronglyPlacing

/-- With P = (1 + x)/2 and the false identification D = x, the expression for the raw image equals the luma plus the single chroma term (3Rr − 2Gg − Bb)/4 times x. -/
theorem misplaced_carrier_gives_luma_plus_single_chroma_term (Rr Gg Bb x : ℝ) (hRr : 0 < Rr) (hGg : 0 < Gg) (hBb : 0 < Bb) :
    (1 - (1 + x) / 2) * Gg + (1 + x) / 2 * (Rr + Bb) / 2 + x * (Rr - Bb) / 2 = (Rr + 2 * Gg + Bb) / 4 + (3 * Rr - 2 * Gg - Bb) / 4 * x := by
  ring

/-- Where the corner carrier is +1, that is, on red and blue sites alike, the faulty expression for the raw image equals the red signal Rr. -/
theorem misplaced_carrier_reads_red_on_red_and_blue_sites (Rr Gg Bb : ℝ) (hRr : 0 < Rr) (hGg : 0 < Gg) (hBb : 0 < Bb) :
    (Rr + 2 * Gg + Bb) / 4 + (3 * Rr - 2 * Gg - Bb) / 4 = Rr := by
  ring

/-- Where the corner carrier is −1, that is, on green sites, the faulty expression for the raw image equals Gg − (Rr − Bb)/2. -/
theorem misplaced_carrier_reads_green_minus_half_red_blue_difference (Rr Gg Bb : ℝ) (hRr : 0 < Rr) (hGg : 0 < Gg) (hBb : 0 < Bb) :
    (Rr + 2 * Gg + Bb) / 4 - (3 * Rr - 2 * Gg - Bb) / 4 = Gg - (Rr - Bb) / 2 := by
  ring

end BayerMosaicConsequencesOfWronglyPlacing
